import Mathlib

/-!
# Steady ion flux through a dielectric film with a constant source and an absorbing cathode

Dilute ions of charge ze cross a dielectric film from a source of fixed concentration to an absorbing cathode. They are neither trapped nor created, and move in a uniform field under bias V at temperature T. The particle flux, J = vC − D·dC/dy, is constant in the steady state.

Here ll is the thickness L, y the distance from the source, vv the drift velocity v, dd the diffusivity D, cc the source concentration C₀, Cf the steady concentration C(y), and Jf the steady flux J. In reduced form, x = y/L, cs = C/C₀, and p is the Péclet number P = vL/D = zeV/(k_BT). The flux in units of DC₀/L is gp = g(P) = P/(1−exp(−P)), and gm = P/(exp(P)−1) is its reverse-bias counterpart. The theorems take vv and p positive (forward bias).
-/

open Real

namespace SteadyIonFluxThroughADielectric

/-- For the profile C(y) = C₀(1 − exp(−v(L − y)/D))/(1 − exp(−vL/D)), the drift flux plus the diffusive flux equals J = vC₀/(1 − exp(−vL/D)) at every depth y > 0. -/
theorem steady_profile_carries_constant_flux (y vv dd ll cc Cf Jf : ℝ) (hy : 0 < y) (hvv : 0 < vv) (hdd : 0 < dd) (hll : 0 < ll)
    (hcc : 0 < cc) (hne : 1 - exp ((-vv) * ll / dd) ≠ 0)
    (eCf : Cf = cc * (1 - exp ((-vv) * (ll - y) / dd)) / (1 - exp ((-vv) * ll / dd)))
    (eJf : Jf = vv * cc / (1 - exp ((-vv) * ll / dd))) :
    vv * Cf - dd * deriv (fun y ↦ cc * (1 - exp ((-vv) * (ll - y) / dd)) / (1 - exp ((-vv) * ll / dd))) y = Jf := by
  subst eJf eCf
  have hder : HasDerivAt (fun y ↦ cc * (1 - exp ((-vv) * (ll - y) / dd)) / (1 - exp ((-vv) * ll / dd))) _ y :=
    ((((((hasDerivAt_id' _).const_sub ll).const_mul (-vv)).div_const dd).exp.const_sub 1).const_mul cc).div_const (1 - exp ((-vv) * ll / dd))
  rw [hder.deriv]
  field_simp
  ring

/-- At the source, y = 0, the steady profile takes the value C₀. -/
theorem steady_profile_equals_source_concentration_at_source (vv dd ll cc : ℝ) (hvv : 0 < vv) (hdd : 0 < dd) (hll : 0 < ll) (hcc : 0 < cc)
    (hne : 1 - exp ((-vv) * ll / dd) ≠ 0) :
    cc * (1 - exp ((-vv) * (ll - 0) / dd)) / (1 - exp ((-vv) * ll / dd)) = cc := by
  grind

/-- The steady concentration at the cathode, y = L, added to C₀ gives C₀; that is, it is zero. -/
theorem steady_profile_vanishes_at_cathode (vv dd ll cc : ℝ) (hvv : 0 < vv) (hdd : 0 < dd) (hll : 0 < ll) (hcc : 0 < cc)
    (hne : 1 - exp ((-vv) * ll / dd) ≠ 0) :
    cc * (1 - exp ((-vv) * (ll - ll) / dd)) / (1 - exp ((-vv) * ll / dd)) + cc = cc := by
  norm_num

/-- With drift velocity v = PD/L, the steady flux vC₀/(1 − exp(−vL/D)) equals the diffusive scale DC₀/L times g(P). -/
theorem steady_flux_eq_diffusive_scale_mul_reduced_flux (p dd ll cc gp : ℝ) (hp : 0 < p) (hdd : 0 < dd) (hll : 0 < ll) (hcc : 0 < cc)
    (hne : 1 - exp (-p) ≠ 0) (hne1 : 1 - exp ((-(p * dd / ll)) * ll / dd) ≠ 0)
    (egp : gp = p / (1 - exp (-p))) :
    p * dd / ll * cc / (1 - exp ((-(p * dd / ll)) * ll / dd)) = dd * cc / ll * gp := by
  subst egp
  field_simp

/-- For x > 0, the derivative of the reduced profile (1 − exp(−P(1 − x)))/(1 − exp(−P)) with respect to x is −g(P)·exp(−P(1 − x)). -/
theorem slope_of_reduced_profile (x p gp : ℝ) (hx : 0 < x) (hp : 0 < p) (hne : 1 - exp (-p) ≠ 0)
    (egp : gp = p / (1 - exp (-p))) :
    deriv (fun x ↦ (1 - exp ((-p) * (1 - x))) / (1 - exp (-p))) x = (-gp) * exp ((-p) * (1 - x)) := by
  subst egp
  have hder : HasDerivAt (fun x ↦ (1 - exp ((-p) * (1 - x))) / (1 - exp (-p))) _ x :=
    ((((hasDerivAt_id' _).const_sub 1).const_mul (-p)).exp.const_sub 1).div_const (1 - exp (-p))
  rw [hder.deriv]
  ring

/-- The pure drift flux vC₀ falls short of the steady flux J by the fraction (J − vC₀)/J = exp(−vL/D). -/
theorem relative_shortfall_of_pure_drift_flux (vv dd ll cc Jf : ℝ) (hvv : 0 < vv) (hdd : 0 < dd) (hll : 0 < ll) (hcc : 0 < cc)
    (hne : 1 - exp ((-vv) * ll / dd) ≠ 0) (hne1 : Jf ≠ 0)
    (eJf : Jf = vv * cc / (1 - exp ((-vv) * ll / dd))) :
    (Jf - vv * cc) / Jf = exp ((-vv) * ll / dd) := by
  subst eJf
  grind

/-- Replacing P by −P in the reduced flux gives g(−P) = P/(exp(P) − 1). -/
theorem reduced_flux_at_reversed_bias (p gm : ℝ) (hp : 0 < p) (hne : exp p - 1 ≠ 0) (hne1 : 1 - exp (-(-p)) ≠ 0)
    (egm : gm = p / (exp p - 1)) :
    (-p) / (1 - exp (-(-p))) = gm := by
  subst egm
  grind

/-- The ratio of the reduced fluxes at reverse and forward bias of equal magnitude is g(−P)/g(P) = exp(−P). -/
theorem reverse_to_forward_flux_ratio (p gm gp : ℝ) (hp : 0 < p) (hne : exp p - 1 ≠ 0) (hne1 : 1 - exp (-p) ≠ 0)
    (hne2 : gp ≠ 0) (egm : gm = p / (exp p - 1)) (egp : gp = p / (1 - exp (-p))) :
    gm / gp = exp (-p) := by
  subst egp egm
  simp only [Real.exp_add, Real.exp_sub, Real.exp_neg]
  field_simp

/-- The reduced fluxes at forward and reverse bias of equal magnitude differ by the Péclet number: g(P) − g(−P) = P. -/
theorem forward_minus_reverse_flux_eq_peclet_number (p gm gp : ℝ) (hp : 0 < p) (hne : exp p - 1 ≠ 0) (hne1 : 1 - exp (-p) ≠ 0)
    (egm : gm = p / (exp p - 1)) (egp : gp = p / (1 - exp (-p))) :
    gp - gm = p := by
  subst egp egm
  simp only [Real.exp_add, Real.exp_sub, Real.exp_neg]
  field_simp

/-- At reduced depth x > 0, the share of the steady flux carried by drift, vC/J = P·cs/g(P), equals 1 − exp(−P(1 − x)). -/
theorem drift_share_of_steady_flux (x p cs gp : ℝ) (hx : 0 < x) (hp : 0 < p) (hne : 1 - exp (-p) ≠ 0) (hne1 : gp ≠ 0)
    (ecs : cs = (1 - exp ((-p) * (1 - x))) / (1 - exp (-p))) (egp : gp = p / (1 - exp (-p))) :
    p * cs / gp = 1 - exp ((-p) * (1 - x)) := by
  subst egp ecs
  field_simp

end SteadyIonFluxThroughADielectric
